import Mathlib

/-!
# Mean atomicity and pressure slopes in phosphorus vapour

Phosphorus vapour is an ideal gas at constant temperature whose molecules exchange atoms until equilibrium. Its atomic activity is a = exp((μ − μ_ref)/RT), with μ the chemical potential per mole of atoms and μ_ref its reference value. Molecules of n atoms have the partial pressure kₙ·aⁿ, with constants k1, k2 and k4 for P, P₂ and P₄; where k1 is absent, the vapour holds only P₂ and P₄. Pressures are numbers in a fixed unit. Pg is the pressure of the vapour, ng the mean number of atoms per molecule, and q the ratio of the partial pressure of P₄ to that of P₂. gc is the fixed partial pressure of a carrier gas. A solid phosphide MP can coexist with the vapour and a melt containing the metal M at activity b when a·b equals the constant s.
-/

open Real

namespace MeanAtomicityAndPressureSlopesIn

/-- In a vapour of P, P₂ and P₄, the derivative of the logarithm of the vapour pressure with respect to ln a equals the mean number of atoms per molecule. -/
theorem log_pressure_slope_eq_mean_atomicity (a k1 k2 k4 Pg ng : ℝ) (ha : 0 < a) (hk1 : 0 < k1) (hk2 : 0 < k2) (hk4 : 0 < k4)
    (ePg : Pg = k1 * a + k2 * a ^ 2 + k4 * a ^ 4)
    (eng : ng = (k1 * a + 2 * k2 * a ^ 2 + 4 * k4 * a ^ 4) / Pg) :
    a * deriv (fun a ↦ log (k1 * a + k2 * a ^ 2 + k4 * a ^ 4)) a = ng := by
  subst eng ePg
  have hder : HasDerivAt (fun a ↦ log (k1 * a + k2 * a ^ 2 + k4 * a ^ 4)) _ a :=
    ((((hasDerivAt_id' _).const_mul k1).fun_add (((hasDerivAt_id' _).fun_pow 2).const_mul k2)).fun_add (((hasDerivAt_id' _).fun_pow 4).const_mul k4)).log (by positivity)
  rw [hder.deriv]
  ring

/-- In a vapour of P₂ and P₄, the variance of the number of atoms per molecule, 4q/(1 + q)², equals (4 − mean)·(mean − 2), where the mean is (2 + 4q)/(1 + q). -/
theorem atomicity_variance_eq_product_of_distances_from_mean (q : ℝ) (hq : 0 < q) :
    4 * q / (1 + q) ^ 2 = (4 - (2 + 4 * q) / (1 + q)) * ((2 + 4 * q) / (1 + q) - 2) := by
  field_simp
  ring

/-- Along the line where the phosphide coexists with melt and vapour, the derivative of the logarithm of the phosphorus vapour pressure with respect to ln b is minus the mean number of atoms per vapour molecule. -/
theorem phosphide_boundary_slope_eq_neg_mean_atomicity (k2 k4 s b : ℝ) (hk2 : 0 < k2) (hk4 : 0 < k4) (hs : 0 < s) (hb : 0 < b) :
    b * deriv (fun b ↦ log (k2 * (s / b) ^ 2 + k4 * (s / b) ^ 4)) b = (-(2 * k2 * (s / b) ^ 2 + 4 * k4 * (s / b) ^ 4)) / (k2 * (s / b) ^ 2 + k4 * (s / b) ^ 4) := by
  have hder : HasDerivAt (fun b ↦ log (k2 * (s / b) ^ 2 + k4 * (s / b) ^ 4)) _ b :=
    (((((hasDerivAt_const _ s).fun_div (hasDerivAt_id' _) (by positivity)).fun_pow 2).const_mul k2).fun_add ((((hasDerivAt_const _ s).fun_div (hasDerivAt_id' _) (by positivity)).fun_pow 4).const_mul k4)).log (by positivity)
  rw [hder.deriv]
  grind

/-- With a carrier gas at fixed partial pressure, the derivative of the logarithm of the total pressure with respect to ln a is twice the partial pressure of P₂ plus four times that of P₄, divided by the total pressure. -/
theorem log_total_pressure_slope_with_carrier_gas (a k2 k4 gc : ℝ) (ha : 0 < a) (hk2 : 0 < k2) (hk4 : 0 < k4) (hgc : 0 < gc) :
    a * deriv (fun a ↦ log (gc + k2 * a ^ 2 + k4 * a ^ 4)) a = (2 * k2 * a ^ 2 + 4 * k4 * a ^ 4) / (gc + k2 * a ^ 2 + k4 * a ^ 4) := by
  have hder : HasDerivAt (fun a ↦ log (gc + k2 * a ^ 2 + k4 * a ^ 4)) _ a :=
    (((((hasDerivAt_id' _).fun_pow 2).const_mul k2).const_add gc).fun_add (((hasDerivAt_id' _).fun_pow 4).const_mul k4)).log (by positivity)
  rw [hder.deriv]
  ring

end MeanAtomicityAndPressureSlopesIn
